import Mathlib

/-!
# Load line of a thyristor clamp near its holding point

A thyristor clamp is fed from a supply through a series resistance q. In a steady on-state, the load-line sum, which is the static clamp voltage plus the voltage across q, equals the supply voltage. The current is j. The holding point, with voltage Vh and current Ih, is the minimum of the static voltage curve, and the conducting branch is assumed to continue smoothly below Ih. Two forms of this curve are used. Near the holding point it is approximated by the parabola Vh + k (j − Ih)²/2, where k is the second derivative of the clamp voltage with respect to current at Ih. The other form is a model branch with an exponential term, Vh + r [j − Ih + w (exp(−(j − Ih)/w) − 1)], where r is the slope approached at high current and w is the current scale of the exponential.
-/

open Real

namespace LoadLineOfAThyristorClamp

/-- With the parabolic clamp voltage, the derivative of the load-line sum with respect to current is zero at the current Ih − q/k, which is below the holding current. -/
theorem quadratic_load_line_sum_stationary_below_holding_current (Vh Ih q k : ℝ) (hVh : 0 < Vh) (hIh : 0 < Ih) (hq : 0 < q) (hk : 0 < k) :
    deriv (fun j ↦ Vh + k * (j - Ih) ^ 2 / 2 + q * j) (Ih - q / k) = 0 := by
  have hder : HasDerivAt (fun j ↦ Vh + k * (j - Ih) ^ 2 / 2 + q * j) _ (Ih - q / k) :=
    ((((((hasDerivAt_id' _).sub_const Ih).fun_pow 2).const_mul k).div_const 2).const_add Vh).fun_add ((hasDerivAt_id' _).const_mul q)
  rw [hder.deriv]
  grind

/-- At the current Ih − q/k, the load-line sum with the parabolic clamp voltage equals Vh + q Ih − q²/(2k). This is lower than its value at the holding point by q²/(2k). -/
theorem quadratic_load_line_sum_at_stationary_current (Vh Ih q k : ℝ) (hVh : 0 < Vh) (hIh : 0 < Ih) (hq : 0 < q) (hk : 0 < k) :
    Vh + k * (Ih - q / k - Ih) ^ 2 / 2 + q * (Ih - q / k) = Vh + q * Ih - q ^ 2 / (2 * k) := by
  field_simp
  ring

/-- The derivative of the model branch's clamp voltage with respect to current is r [1 − exp(−(j − Ih)/w)]. -/
theorem model_branch_slope (j Vh Ih r w : ℝ) (hj : 0 < j) (hVh : 0 < Vh) (hIh : 0 < Ih) (hr : 0 < r) (hw : 0 < w) :
    deriv (fun j ↦ Vh + r * (j - Ih + w * (exp ((-(j - Ih)) / w) - 1))) j = r * (1 - exp ((-(j - Ih)) / w)) := by
  have hder : HasDerivAt (fun j ↦ Vh + r * (j - Ih + w * (exp ((-(j - Ih)) / w) - 1))) _ j :=
    ((((hasDerivAt_id' _).sub_const Ih).fun_add (((((hasDerivAt_id' _).sub_const Ih).fun_neg.div_const w).exp.sub_const 1).const_mul w)).const_mul r).const_add Vh
  rw [hder.deriv]
  field_simp
  ring

end LoadLineOfAThyristorClamp
